import Mathlib

/-!
# Errors of a two-state population and free-energy difference from counted transitions

A system jumps between states 1 and 2 as a continuous-time Markov process with constant positive rates k₁₂ (from 1 to 2) and k₂₁ (from 2 to 1). Their sum is lam, and p is the stationary population of state 1, so k₁₂ = (1 − p)·lam and k₂₁ = p·lam. The variable u is the time since the system was known to be in state 1. A stationary run of duration t estimates p as the fraction of time spent in state 1. The expected number of transitions in both directions together is n̄ = 2p(1 − p)·lam·t, and for lam·t ≫ 1 the estimate has the approximate variance 2p(1 − p)/(lam·t); both expressions are taken as given. The populations are equilibrium populations, kt is the thermal energy k_B·T, and the free-energy difference is ΔG = G₂ − G₁ = kt·ln(p/(1 − p)).
-/

open Real

namespace ErrorsOfATwoStatePopulation

/-- The function P(u) = p + (1 − p)·exp(−lam·u) satisfies the rate equation dP/du = −k₁₂P + k₂₁(1 − P) for the probability of state 1, with k₁₂ = (1 − p)·lam and k₂₁ = p·lam. -/
theorem exponential_relaxation_solves_rate_equation (lam u p : ℝ) (hlam : 0 < lam) (hu : 0 < u) (hp : 0 < p) :
    deriv (fun u ↦ p + (1 - p) * exp ((-lam) * u)) u = (-(1 - p)) * lam * (p + (1 - p) * exp ((-lam) * u)) + p * lam * (1 - p - (1 - p) * exp ((-lam) * u)) := by
  have hder : HasDerivAt (fun u ↦ p + (1 - p) * exp ((-lam) * u)) _ u :=
    (((hasDerivAt_id' _).const_mul (-lam)).exp.const_mul (1 - p)).const_add p
  rw [hder.deriv]
  ring

/-- The long-run variance 2p(1 − p)/(lam·t) of the population estimate equals 4p²(1 − p)²/n̄, where n̄ = (p·k₁₂ + (1 − p)·k₂₁)·t is the expected number of transitions in both directions. -/
theorem long_run_population_variance_in_terms_of_transition_count (lam t p : ℝ) (hlam : 0 < lam) (ht : 0 < t) (hp : 0 < p)
    (hne : (p * (1 - p) * lam + (1 - p) * p * lam) * t ≠ 0) :
    2 * p * (1 - p) / (lam * t) = 4 * p ^ 2 * (1 - p) ^ 2 / ((p * (1 - p) * lam + (1 - p) * p * lam) * t) := by
  field_simp
  ring

/-- The mean stays 1/k₁₂ in state 1 and 1/k₂₁ in state 2 add up to 1/(p(1 − p)·lam), the mean duration of a cycle of one stay in each state. -/
theorem sum_of_mean_stay_times (lam p : ℝ) (hlam : 0 < lam) (hp : 0 < p) (hne : (1 - p) * lam ≠ 0)
    (hne1 : p * (1 - p) * lam ≠ 0) :
    1 / ((1 - p) * lam) + 1 / (p * lam) = 1 / (p * (1 - p) * lam) := by
  grind

/-- The derivative of ΔG = kt·ln(p/(1 − p)) with respect to the population p is kt/(p(1 − p)). -/
theorem derivative_of_free_energy_difference_with_respect_to_population (kt p : ℝ) (hkt : 0 < kt) (hp : 0 < p) (hne : 1 - p ≠ 0) (hne1 : p * (1 - p) ≠ 0) :
    deriv (fun p ↦ kt * log (p / (1 - p))) p = kt / (p * (1 - p)) := by
  have hder : HasDerivAt (fun p ↦ kt * log (p / (1 - p))) _ p :=
    (((hasDerivAt_id' _).fun_div ((hasDerivAt_id' _).const_sub 1) hne).log (by positivity)).const_mul kt
  rw [hder.deriv]
  field_simp
  ring

/-- The square of dΔG/dp times the long-run population variance 2p(1 − p)/(lam·t) equals 4·kt²/n̄, where n̄ = 2p(1 − p)·lam·t is the expected number of transitions. -/
theorem propagated_free_energy_variance_in_terms_of_transition_count (lam t kt p : ℝ) (hlam : 0 < lam) (ht : 0 < t) (hkt : 0 < kt) (hp : 0 < p)
    (hne : 1 - p ≠ 0) (hne1 : 2 * p * (1 - p) * lam * t ≠ 0) :
    (deriv (fun p ↦ kt * log (p / (1 - p))) p) ^ 2 * 2 * p * (1 - p) / (lam * t) = 4 * kt ^ 2 / (2 * p * (1 - p) * lam * t) := by
  have hder : HasDerivAt (fun p ↦ kt * log (p / (1 - p))) _ p :=
    (((hasDerivAt_id' _).fun_div ((hasDerivAt_id' _).const_sub 1) hne).log (by positivity)).const_mul kt
  rw [hder.deriv]
  field_simp
  ring

end ErrorsOfATwoStatePopulation
